import Mathlib

/-!
# Leak and signal loss of opaque stops on the diffraction orders of a grating

A scalar Gaussian beam of wavelength ls and 1/e² intensity radius ws falls normally on a grating of pitch ps. In direction sine, the diffraction orders are spaced by ls/ps, and each is covered by an opaque stop of half-width D. At distance v from its centre, an isolated order has power density proportional to exp(−t²), where t = √2·π·ws·v/ls. The fraction leaking past its stop is erfc z, with z the value of t at v = D.

A narrow defect has a flat spectrum, of which the stops block the fraction Bs = 2·D·ps/ls. At fixed leak and with a fixed number of stops inside the objective's pupil, the blocked fraction of the pupil is wcs/ws, which defines the length wcs. For a defect at the beam centre, the passed signal per unit incident power is then proportional to (1 − wcs/ws)/ws. All variables are positive.
-/

open Real

namespace LeakAndSignalLossOfOpaque

/-- At half the order spacing, v = ls/(2·ps), the scaled distance t from the centre of an order equals π·ws/(√2·ps). -/
theorem scaled_distance_at_half_order_spacing (ws ls ps : ℝ) (hws : 0 < ws) (hls : 0 < ls) (hps : 0 < ps) :
    √2 * π * ws * (ls / (2 * ps)) / ls = π * ws / (√2 * ps) := by
  grind

/-- For a stop of half-width D = Bs·ls/(2·ps), the scaled half-width z equals π·ws·Bs/(√2·ps), which does not contain the wavelength. -/
theorem scaled_stop_half_width_in_terms_of_blocked_fraction (ws ls ps Bs : ℝ) (hws : 0 < ws) (hls : 0 < ls) (hps : 0 < ps) (hBs : 0 < Bs) :
    √2 * π * ws * (Bs * ls / (2 * ps)) / ls = π * ws * Bs / (√2 * ps) := by
  grind

/-- The factor (1 − wcs/ws)/ws in the passed defect signal per unit incident power has the derivative (2·wcs − ws)/ws³ with respect to the beam radius ws, at fixed wcs. -/
theorem deriv_passed_defect_signal_wrt_beam_radius (ws wcs : ℝ) (hws : 0 < ws) (hwcs : 0 < wcs) :
    deriv (fun ws ↦ (1 - wcs / ws) / ws) ws = (2 * wcs - ws) / ws ^ 3 := by
  have hder : HasDerivAt (fun ws ↦ (1 - wcs / ws) / ws) _ ws :=
    (((hasDerivAt_const _ wcs).fun_div (hasDerivAt_id' _) (by positivity)).const_sub 1).fun_div (hasDerivAt_id' _) (by positivity)
  rw [hder.deriv]
  field_simp
  ring

end LeakAndSignalLossOfOpaque
